import Mathlib

/-!
# Curvature of a relaxing epitaxial film

A compressed epitaxial film (thickness h) bends a substrate (thickness H). Both are isotropic and linearly elastic; eta = h/H, and mu is the film-to-substrate ratio of biaxial moduli. With m the misfit left by dislocations, the curvature is κ = kq·m/H and the elastic energy per area is Qq·h·m² times the film modulus; Dq is the denominator of kq and Qq.

Above the critical thickness h_c, energy minimisation gives Qq·m = A(b/h)L(h). Here b is the Burgers vector length, A a dimensionless line-energy constant, and L(h) = ln(h/b) + 1, assuming outer cutoff h. Ls means L(h_c) in the thin-film theorems (eta ≪ 1, mu·eta ≪ 1), where t = h/h_c − 1, and L(h) otherwise. Finally, x = h/b, v = b/H (so v·x = eta), and κ* = 6·mu·A·b/H² is the curvature scale.
-/

open Real

namespace CurvatureOfARelaxingEpitaxialFilm

/-- On the relaxed branch of a thin film, the curvature ratio κ/κ(h_c) = 1 + ln(1 + t)/Ls has derivative 1/Ls with respect to t at the critical thickness, t = 0. -/
theorem relaxed_curvature_slope_at_critical_thickness (Ls : ℝ) (hLs : 0 < Ls) :
    deriv (fun t ↦ 1 + log (1 + t) / Ls) 0 = 1 / Ls := by
  have hder : HasDerivAt (fun t ↦ 1 + log (1 + t) / Ls) _ 0 :=
    ((((hasDerivAt_id' _).const_add 1).log (by positivity)).div_const Ls).const_add 1
  rw [hder.deriv]
  ring

/-- On the relaxed branch of a thin film, the relaxed fraction of the misfit, 1 − (1 + ln(1 + t)/Ls)/(1 + t), has derivative 1 − 1/Ls with respect to t at the critical thickness, t = 0. -/
theorem relaxed_fraction_slope_at_critical_thickness (Ls : ℝ) (hLs : 0 < Ls) :
    deriv (fun t ↦ 1 - (1 + log (1 + t) / Ls) / (1 + t)) 0 = 1 - 1 / Ls := by
  have hder : HasDerivAt (fun t ↦ 1 - (1 + log (1 + t) / Ls) / (1 + t)) _ 0 :=
    ((((((hasDerivAt_id' _).const_add 1).log (by positivity)).div_const Ls).const_add 1).fun_div ((hasDerivAt_id' _).const_add 1) (by positivity)).const_sub 1
  rw [hder.deriv]
  norm_num

/-- In the scaled curvature of the relaxed branch, κH²/(A·b) = kq·Ls/(Qq·eta), the denominator Dq cancels, leaving 6·mu·Ls·(1 + eta)/(1 + mu·eta³). -/
theorem relaxed_curvature_on_finite_substrate (eta mu Ls Dq Qq kq : ℝ) (heta : 0 < eta) (hmu : 0 < mu) (hLs : 0 < Ls)
    (eDq : Dq = 1 + 4 * mu * eta + 6 * mu * eta ^ 2 + 4 * mu * eta ^ 3 + mu ^ 2 * eta ^ 4)
    (eQq : Qq = (1 + mu * eta ^ 3) / Dq) (ekq : kq = 6 * mu * eta * (1 + eta) / Dq) :
    kq * Ls / (Qq * eta) = 6 * mu * Ls * (1 + eta) / (1 + mu * eta ^ 3) := by
  subst ekq eQq eDq
  field_simp

/-- The finite-substrate factor (1 + eta)/(1 + mu·eta³) of the relaxed curvature has derivative 1 with respect to eta at eta = 0, for every positive modulus ratio mu. -/
theorem finite_substrate_factor_has_unit_slope_at_zero (mu : ℝ) (hmu : 0 < mu) (hne : 1 + mu * 0 ^ 3 ≠ 0) :
    deriv (fun eta ↦ (1 + eta) / (1 + mu * eta ^ 3)) 0 = 1 := by
  have hder : HasDerivAt (fun eta ↦ (1 + eta) / (1 + mu * eta ^ 3)) _ 0 :=
    ((hasDerivAt_id' _).const_add 1).fun_div ((((hasDerivAt_id' _).fun_pow 3).const_mul mu).const_add 1) (by positivity)
  rw [hder.deriv]
  ring

/-- The relaxed curvature with mu·eta³ neglected, κ/κ* = (ln x + 1)(1 + v·x), has the logarithmic growth rate x·d(κ/κ*)/dx = 1 + v·x + v·x·(ln x + 1). -/
theorem curvature_growth_rate_per_log_thickness (x v : ℝ) (hx : 0 < x) (hv : 0 < v) :
    x * deriv (fun x ↦ (log x + 1) * (1 + v * x)) x = 1 + v * x + v * x * (log x + 1) := by
  have hder : HasDerivAt (fun x ↦ (log x + 1) * (1 + v * x)) _ x :=
    (((hasDerivAt_id' _).log (by positivity)).add_const 1).fun_mul (((hasDerivAt_id' _).const_mul v).const_add 1)
  rw [hder.deriv]
  field_simp

end CurvatureOfARelaxingEpitaxialFilm
